import Mathlib

/-!
# Critical angle for solder wicking between pillars

A drop of molten solder rests on a pad of identical flat-topped pillars. All solid surfaces obey Young's law with the same contact angle θ, gravity is neglected, and the drop is large compared with the pillars. In the theorems, f is the area of the pillar tops and s the total solid area (floor, side walls and tops), both per projected area, and v is cos θ.

Filling the space between the pillars over a projected area A, leaving the tops dry, changes the energy by ΔF = γA[(1 − f) − (s − f)v], where γ is the solder's surface tension. Solder therefore wicks for θ below the critical angle θ_c given by cos θ_c = (1 − f)/(s − f). The drop's equilibrium apparent angle has the cosine s·v on texture that is dry ahead of it, and 1 − f + f·v on filled texture.
-/

open Real

namespace CriticalAngleForSolderWickingBetween

/-- At fixed top fraction f, the derivative of cos θ_c = (1 − f)/(s − f) with respect to the roughness ratio s is −(1 − f)/(s − f)². -/
theorem deriv_cos_critical_angle_wrt_roughness (f s : ℝ) (hf : 0 < f) (hs : 0 < s) (hne : s - f ≠ 0) (hne1 : (s - f) ^ 2 ≠ 0) :
    deriv (fun s ↦ (1 - f) / (s - f)) s = (-(1 - f)) / (s - f) ^ 2 := by
  have hder : HasDerivAt (fun s ↦ (1 - f) / (s - f)) _ s :=
    (hasDerivAt_const _ (1 - f)).fun_div ((hasDerivAt_id' _).sub_const f) hne
  rw [hder.deriv]
  ring

/-- At fixed roughness ratio s, the derivative of cos θ_c = (1 − f)/(s − f) with respect to the top fraction f is −(s − 1)/(s − f)². -/
theorem deriv_cos_critical_angle_wrt_top_fraction (f s : ℝ) (hf : 0 < f) (hs : 0 < s) (hne : s - f ≠ 0) (hne1 : (s - f) ^ 2 ≠ 0) :
    deriv (fun f ↦ (1 - f) / (s - f)) f = (-(s - 1)) / (s - f) ^ 2 := by
  have hder : HasDerivAt (fun f ↦ (1 - f) / (s - f)) _ f :=
    ((hasDerivAt_id' _).const_sub 1).fun_div ((hasDerivAt_id' _).const_sub s) hne
  rw [hder.deriv]
  ring

/-- The cosine of the apparent angle on dry texture, s·v, minus that on filled texture, 1 − f + f·v, equals (s − f)v − (1 − f), which is the expression for −ΔF/(γA). -/
theorem dry_minus_filled_cosine_eq_wicking_energy_gain (f s v : ℝ) (hf : 0 < f) (hs : 0 < s) (hv : 0 < v) :
    s * v - (1 - f + f * v) = (s - f) * v - (1 - f) := by
  ring

end CriticalAngleForSolderWickingBetween
